import Mathlib

/-!
# Floating guard ring beside a reverse-biased junction: probe and wall

A floating p-type guard ring lies in a uniformly doped n-type region beside a main p-type region under reverse bias. The model is one-dimensional, with full depletion, equipotential p-type regions and no built-in voltage. The ring is either a probe that leaves the potential unchanged, or a wall that ends all field lines from beyond it. Its steady charge is set at the threshold of hole emission, with no forward drop or barrier.

The potential is zero in the neutral n-type bulk. k is the donor charge density divided by the permittivity, d the spacing from the main junction to the ring's inner edge, w the depletion width without the ring's influence, and v the reverse bias of the main junction. g is v minus the wall's reverse bias, x the distance from the main junction, and b = k·d²/2 the bias at which depletion reaches the ring.
-/

open Real

namespace FloatingGuardRingBesideAReverse

/-- At fixed depletion width w, the derivative of the probe's reverse bias k(w − d)²/2 with respect to the spacing d is −k(w − d). -/
theorem deriv_probe_voltage_wrt_spacing (w d k : ℝ) (hw : 0 < w) (hd : 0 < d) (hk : 0 < k) :
    deriv (fun d ↦ k * (w - d) ^ 2 / 2) d = (-k) * (w - d) := by
  have hder : HasDerivAt (fun d ↦ k * (w - d) ^ 2 / 2) _ d :=
    ((((hasDerivAt_id' _).const_sub w).fun_pow 2).const_mul k).div_const 2
  rw [hder.deriv]
  ring

/-- The quadratic potential in the gap between main junction and wall takes the value −v + g at the wall, x = d. -/
theorem gap_potential_at_wall (d k v g : ℝ) (hd : 0 < d) (hk : 0 < k) (hv : 0 < v) (hg : 0 < g) :
    (-v) + (g / d + k * d / 2) * d - k * d ^ 2 / 2 = (-v) + g := by
  field_simp
  ring

/-- The derivative of the gap potential with respect to x, taken at the wall, is g/d − k·d/2. -/
theorem deriv_gap_potential_at_wall (d k v g : ℝ) (hd : 0 < d) (hk : 0 < k) (hv : 0 < v) (hg : 0 < g) :
    deriv (fun x ↦ (-v) + (g / d + k * d / 2) * x - k * x ^ 2 / 2) d = g / d - k * d / 2 := by
  have hder : HasDerivAt (fun x ↦ (-v) + (g / d + k * d / 2) * x - k * x ^ 2 / 2) _ d :=
    (((hasDerivAt_id' _).const_mul (g / d + k * d / 2)).const_add (-v)).fun_sub ((((hasDerivAt_id' _).fun_pow 2).const_mul k).div_const 2)
  rw [hder.deriv]
  ring

/-- The wall's reverse bias v − b minus the probe's reverse bias (√v − √b)² equals 2√b(√v − √b). -/
theorem wall_voltage_sub_probe_voltage (v b : ℝ) (hv : 0 < v) (hb : 0 < b) :
    v - b - (√v - √b) ^ 2 = 2 * √b * (√v - √b) := by
  grind

end FloatingGuardRingBesideAReverse
